import Mathlib

/-!
# Process time for etching a staircase with resist trimming

A staircase of N levels is etched into a stack of identical layer pairs using ms resist masks and Es etches in total. The resist is trimmed between successive etches of the same mask, giving Es − ms trims. Fixed times are assumed: As per mask, Bs per etch and Ds per trim. Their ratio rs = (As − Ds)/(Bs + Ds) is taken positive in the second theorem.

If every mask is etched z times, each offers b = 1 + z depths, zero included, and suitable etch depths give N = b^ms levels. With the resist budget ignored and ms and z treated as continuous, ms = ln N / ln(1 + z) and Es = ms·z. At fixed N the total time is then proportional to (rs + z)/ln(1 + z). In the theorems, log is the natural logarithm and the derivative is with respect to z.
-/

open Real

namespace ProcessTimeForEtchingAStaircase

/-- The total time for ms masks, Es etches and Es − ms trims equals (Bs + Ds)(ms·rs + Es), where rs stands for the time ratio (As − Ds)/(Bs + Ds). -/
theorem total_time_in_terms_of_time_ratio (As Bs Ds ms Es : ℝ) (hAs : 0 < As) (hBs : 0 < Bs) (hDs : 0 < Ds) (hms : 0 < ms)
    (hEs : 0 < Es) :
    ms * As + Es * Bs + (Es - ms) * Ds = (Bs + Ds) * (ms * (As - Ds) / (Bs + Ds) + Es) := by
  field_simp
  ring

/-- For positive z and rs, the derivative of the scaled process time (rs + z)/ln(1 + z) with respect to z, multiplied by b(ln b)², equals b ln b − b + 1 − rs, where b = 1 + z. -/
theorem derivative_of_scaled_time_in_etches_per_mask (z rs : ℝ) (hz : 0 < z) (hrs : 0 < rs) (hne : log (1 + z) ≠ 0) :
    deriv (fun z ↦ (rs + z) / log (1 + z)) z * (1 + z) * (log (1 + z)) ^ 2 = (1 + z) * log (1 + z) - (1 + z) + 1 - rs := by
  have hder : HasDerivAt (fun z ↦ (rs + z) / log (1 + z)) _ z :=
    ((hasDerivAt_id' _).const_add rs).fun_div (((hasDerivAt_id' _).const_add 1).log (by positivity)) hne
  rw [hder.deriv]
  field_simp
  ring

end ProcessTimeForEtchingAStaircase
